import Mathlib

/-!
# Precursor depletion in a blind cylindrical via under Knudsen transport

A precursor gas enters a blind cylindrical via of radius RR and depth LL; z is the distance from the mouth. Molecules fly freely between wall impacts, stick with probability ss, and otherwise are re-emitted diffusely. The state is steady, the wall arrival flux Γ(z) varies slowly, and consumption by the floor is neglected. In an endless tube, one flight has mean square axial length (8/3)RR², and a molecule averages (1−ss)/ss flights after its first impact. Balancing transport against wall consumption gives (8π/3)RR³(1−ss)Γ″ = 2π·RR·ss·Γ, with primes denoting d/dz. The decay length ℓ obeys ℓ² = 4RR²(1−ss)/(3ss); for small ss, ℓ ≈ RR/k with k = √(3ss/4). For a ripple cos(qz/RR) in the emitted flux, with dimensionless wavenumber q, the second-derivative approximation to the flights multiplies the amplitude by 1 − (4/3)q², with error at most (π/2)q³.
-/

open Real

namespace PrecursorDepletionInABlindCylindrical

/-- For a ripple of wavenumber q > 0, the error bound (π/2)q³ divided by the retained term (4/3)q² equals (3π/8)q. -/
theorem ripple_error_bound_over_retained_term (q : ℝ) (hq : 0 < q) :
    π * q ^ 3 / 2 / (4 * q ^ 2 / 3) = 3 * π * q / 8 := by
  field_simp
  ring

/-- The transport coefficient (8π/3)RR³(1−ss) divided by the squared decay length ℓ² = 4RR²(1−ss)/(3ss), assumed nonzero, equals the wall consumption coefficient 2π·RR·ss. -/
theorem transport_coefficient_over_decay_length_sq_eq_consumption_coefficient (RR ss : ℝ) (hRR : 0 < RR) (hss : 0 < ss) (hne : 4 * RR ^ 2 * (1 - ss) / (3 * ss) ≠ 0) :
    8 * π / 3 * RR ^ 3 * (1 - ss) / (4 * RR ^ 2 * (1 - ss) / (3 * ss)) = 2 * π * RR * ss := by
  grind

/-- The mean square axial length of one flight, (8/3)RR², times the mean number of flights, (1−ss)/ss, equals 2ℓ². -/
theorem mean_square_flight_times_mean_flight_count_eq_twice_decay_length_sq (RR ss : ℝ) (hRR : 0 < RR) (hss : 0 < ss) :
    8 / 3 * RR ^ 2 * (1 - ss) / ss = 2 * (4 * RR ^ 2 * (1 - ss) / (3 * ss)) := by
  ring

/-- The flux profile shape cosh(k(LL − z)/RR) has zero derivative with respect to z at the floor, z = LL. -/
theorem cosh_profile_has_zero_slope_at_floor (RR LL k : ℝ) (hRR : 0 < RR) (hLL : 0 < LL) (hk : 0 < k) :
    deriv (fun z ↦ cosh (k * (LL - z) / RR)) LL = 0 := by
  have hder : HasDerivAt (fun z ↦ cosh (k * (LL - z) / RR)) _ LL :=
    ((((hasDerivAt_id' _).const_sub LL).const_mul k).div_const RR).cosh
  rw [hder.deriv]
  norm_num

end PrecursorDepletionInABlindCylindrical
